import Mathlib

/-!
# Hydrated ions in a salt solution: steps toward the Robinson–Stokes equation

At fixed temperature and pressure, n moles of fully dissociated salt are dissolved in water. Each formula unit gives vp cations and vm anions, nus = vp + vm ions in all, and binds a constant number hs of water molecules. The amount of free water is n0, and y is the ratio of moles of salt to moles of all water, bound and free. Free waters and hydrated ions count as separate particles: Ds = 1 − (hs − nus)·y is their number per water molecule, and x0s = (1 − hs·y)/Ds is the mole fraction of free water. All arrangements of these particles, one to a site, have equal weight, which gives ideal mixing. The ratio of salt to free water is r = y/(1 − hs·y). The positive constant cs is the coefficient in a square-root form, −cs·√r, taken for the logarithm of the ions' electrostatic activity coefficient.
-/

open Real

namespace HydratedIonsInASaltSolution

/-- The mole fraction x0s of free water and the total mole fraction nus·y/Ds of the hydrated ions add up to one. -/
theorem mole_fractions_sum_to_one (y hs vp vm nus Ds x0s : ℝ) (hy : 0 < y) (hhs : 0 < hs) (hvp : 0 < vp) (hvm : 0 < vm)
    (hne : Ds ≠ 0) (enus : nus = vp + vm) (eDs : Ds = 1 - (hs - nus) * y)
    (ex0s : x0s = (1 - hs * y) / Ds) :
    x0s + nus * y / Ds = 1 := by
  subst ex0s eDs enus
  grind

/-- At fixed amount of salt, the derivative of the ideal mixing Gibbs energy, divided by RT, with respect to the amount n0 of free water is the logarithm of the free water mole fraction n0/(n0 + nus·n). -/
theorem mixing_term_deriv_eq_log_free_water_fraction (n vp vm n0 nus : ℝ) (hn : 0 < n) (hvp : 0 < vp) (hvm : 0 < vm) (hn0 : 0 < n0)
    (enus : nus = vp + vm) :
    deriv (fun n0 ↦ n0 * log (n0 / (n0 + (vp + vm) * n)) + vp * n * log (vp * n / (n0 + (vp + vm) * n)) + vm * n * log (vm * n / (n0 + (vp + vm) * n))) n0 = log (n0 / (n0 + nus * n)) := by
  subst enus
  have hder : HasDerivAt (fun n0 ↦ n0 * log (n0 / (n0 + (vp + vm) * n)) + vp * n * log (vp * n / (n0 + (vp + vm) * n)) + vm * n * log (vm * n / (n0 + (vp + vm) * n))) _ n0 :=
    (((hasDerivAt_id' _).fun_mul (((hasDerivAt_id' _).fun_div ((hasDerivAt_id' _).add_const ((vp + vm) * n)) (by positivity)).log (by positivity))).fun_add ((((hasDerivAt_const _ (vp * n)).fun_div ((hasDerivAt_id' _).add_const ((vp + vm) * n)) (by positivity)).log (by positivity)).const_mul (vp * n))).fun_add ((((hasDerivAt_const _ (vm * n)).fun_div ((hasDerivAt_id' _).add_const ((vp + vm) * n)) (by positivity)).log (by positivity)).const_mul (vm * n))
  rw [hder.deriv]
  field_simp
  ring

/-- The two terms −hs/(1 − hs·y) and (hs − nus)/Ds, which arise in differentiating ln x0s with respect to y, add up to −nus/((1 − hs·y)·Ds). -/
theorem free_water_log_slope_terms_combine (y hs vp vm nus Ds : ℝ) (hy : 0 < y) (hhs : 0 < hs) (hvp : 0 < vp) (hvm : 0 < vm)
    (hne : 1 - hs * y ≠ 0) (hne1 : Ds ≠ 0) (hne2 : (1 - hs * y) * Ds ≠ 0)
    (enus : nus = vp + vm) (eDs : Ds = 1 - (hs - nus) * y) :
    (-hs) / (1 - hs * y) + (hs - nus) / Ds = (-nus) / ((1 - hs * y) * Ds) := by
  subst eDs enus
  grind

/-- With r = y/(1 − hs·y), the derivative of nus·cs·(√r)³/3 with respect to y equals −nus·r times that of −cs·√r. This is the Gibbs–Duhem relation between the electrostatic terms of the water and of the ions, for these two functions. -/
theorem sqrt_form_satisfies_electrostatic_gibbs_duhem (y hs vp vm cs nus : ℝ) (hy : 0 < y) (hhs : 0 < hs) (hvp : 0 < vp) (hvm : 0 < vm)
    (hcs : 0 < cs) (hne : 1 - hs * y ≠ 0) (enus : nus = vp + vm) :
    deriv (fun y ↦ (vp + vm) * cs * (√(y / (1 - hs * y))) ^ 3 / 3) y = (-nus) * y / (1 - hs * y) * deriv (fun y ↦ (-cs) * √(y / (1 - hs * y))) y := by
  subst enus
  have hder1 : HasDerivAt (fun y ↦ (vp + vm) * cs * (√(y / (1 - hs * y))) ^ 3 / 3) _ y :=
    (((((hasDerivAt_id' _).fun_div (((hasDerivAt_id' _).const_mul hs).const_sub 1) hne).sqrt (by positivity)).fun_pow 3).const_mul ((vp + vm) * cs)).div_const 3
  have hder2 : HasDerivAt (fun y ↦ (-cs) * √(y / (1 - hs * y))) _ y :=
    (((hasDerivAt_id' _).fun_div (((hasDerivAt_id' _).const_mul hs).const_sub 1) hne).sqrt (by positivity)).const_mul (-cs)
  rw [hder1.deriv, hder2.deriv]
  grind

/-- The derivative with respect to y of ln(y/Ds), the logarithm of the number of formula units of salt per particle, is 1/(y·Ds). -/
theorem deriv_log_salt_per_particle (y hs vp vm nus Ds : ℝ) (hy : 0 < y) (hhs : 0 < hs) (hvp : 0 < vp) (hvm : 0 < vm)
    (hne : 1 - (hs - (vp + vm)) * y ≠ 0) (hne1 : y * Ds ≠ 0) (enus : nus = vp + vm)
    (eDs : Ds = 1 - (hs - nus) * y) :
    deriv (fun y ↦ log (y / (1 - (hs - (vp + vm)) * y))) y = 1 / (y * Ds) := by
  subst eDs enus
  have hder : HasDerivAt (fun y ↦ log (y / (1 - (hs - (vp + vm)) * y))) _ y :=
    ((hasDerivAt_id' _).fun_div (((hasDerivAt_id' _).const_mul (hs - (vp + vm))).const_sub 1) hne).log (by positivity)
  rw [hder.deriv]
  field_simp
  ring

end HydratedIonsInASaltSolution
